import Mathlib

/-!
# Diffusion ceiling on uniform cobalt growth in a blind via

A blind cylindrical via of diameter b and depth l holds stagnant solution. Cobalt reaches wall and floor by steady diffusion with constant coefficient q. Its concentration is uniform over each cross-section and equals c0 at the mouth. The film is thin enough to leave b and l unchanged, and w is its volume per mole of deposited cobalt. The aspect ratio is a = l/b. All these quantities are positive.

For uniform growth at speed v, the diffusive flow through each cross-section feeds all surface below it. Integrating this balance from mouth to floor gives the floor concentration c0 − v/(w·q)·(l + 4(l·l − l²/2)/b), which is taken as a premise. The geometric factor is G = 2l²/b + l, and the ceiling speed is w·q·c0/G.
-/

open Real

namespace DiffusionCeilingOnUniformCobaltGrowth

/-- At the ceiling speed v = w·q·c0/(2l²/b + l), the expression for the cobalt concentration at the floor of the via equals zero. -/
theorem floor_concentration_zero_at_ceiling_speed (l b w q c0 : ℝ) (hl : 0 < l) (hb : 0 < b) (hw : 0 < w) (hq : 0 < q) (hc0 : 0 < c0) :
    c0 - w * q * c0 / (2 * l ^ 2 / b + l) / (w * q) * (l + 4 * (l * l - l ^ 2 / 2) / b) = 0 := by
  field_simp
  ring

/-- For a via of depth l = a·b, the geometric factor 2l²/b + l equals b(2a² + a), so at fixed aspect ratio it is proportional to the diameter. -/
theorem geometric_factor_proportional_to_diameter_at_fixed_aspect_ratio (b a : ℝ) (hb : 0 < b) (ha : 0 < a) :
    2 * (a * b) ^ 2 / b + a * b = b * (2 * a ^ 2 + a) := by
  field_simp

/-- At fixed depth l, the diameter b times the derivative of ln G with respect to b equals −2l/(2l + b), where G = 2l²/b + l. -/
theorem geometric_factor_log_sensitivity_to_diameter_at_fixed_depth (l b : ℝ) (hl : 0 < l) (hb : 0 < b) :
    b * deriv (fun b ↦ log (2 * l ^ 2 / b + l)) b = (-2) * l / (2 * l + b) := by
  have hder : HasDerivAt (fun b ↦ log (2 * l ^ 2 / b + l)) _ b :=
    (((hasDerivAt_const _ (2 * l ^ 2)).fun_div (hasDerivAt_id' _) (by positivity)).add_const l).log (by positivity)
  rw [hder.deriv]
  field_simp
  ring

end DiffusionCeilingOnUniformCobaltGrowth
